import Mathlib

/-!
# Open baker map: inverse contraction and Jacobian determinants of the branches

A model scattering system is described by an open two-branch baker map on the unit square, where x is the scaled position and y the scaled conjugate momentum. A and B are the constant slopes of branches 1 and 2, with A, B > 1 and 1/A + 1/B < 1. Branch 1 acts for 0 ≤ x ≤ 1/A and sends (x, y) to (A·x, y/A). Branch 2 acts for 1 − 1/B ≤ x ≤ 1 and sends (x, y) to (1 − B·(1 − x), 1 − (1 − y)/B). Particles between the two strips escape. On each branch the Jacobian matrix is diagonal, so its determinant is the x-derivative of the new position times the y-derivative of the new momentum. In the inversion identity, y is just the argument of the contraction. The theorems assume only that their variables are positive.
-/

open Real

namespace OpenBakerMapInverseContractionAnd

/-- Applying the stretching x ↦ 1 − B·(1 − x) of branch 2 to the contracted value 1 − (1 − y)/B gives back y. -/
theorem branch_two_stretch_undoes_contraction (y B : ℝ) (hy : 0 < y) (hB : 0 < B) :
    1 - B * (1 - (1 - (1 - y) / B)) = y := by
  field_simp
  ring

/-- On branch 1, the derivative of A·x with respect to x times the derivative of y/A with respect to y equals 1. That is, the Jacobian determinant of this branch is 1. -/
theorem branch_one_jacobian_det_eq_one (x y A : ℝ) (hx : 0 < x) (hy : 0 < y) (hA : 0 < A) :
    deriv (fun x ↦ A * x) x * deriv (fun y ↦ y / A) y = 1 := by
  have hder1 : HasDerivAt (fun x ↦ A * x) _ x :=
    (hasDerivAt_id' _).const_mul A
  have hder2 : HasDerivAt (fun y ↦ y / A) _ y :=
    (hasDerivAt_id' _).div_const A
  rw [hder1.deriv, hder2.deriv]
  field_simp

/-- On branch 2, the derivative of 1 − B·(1 − x) with respect to x times the derivative of 1 − (1 − y)/B with respect to y equals 1. That is, the Jacobian determinant of this branch is 1. -/
theorem branch_two_jacobian_det_eq_one (x y B : ℝ) (hx : 0 < x) (hy : 0 < y) (hB : 0 < B) :
    deriv (fun x ↦ 1 - B * (1 - x)) x * deriv (fun y ↦ 1 - (1 - y) / B) y = 1 := by
  have hder1 : HasDerivAt (fun x ↦ 1 - B * (1 - x)) _ x :=
    (((hasDerivAt_id' _).const_sub 1).const_mul B).const_sub 1
  have hder2 : HasDerivAt (fun y ↦ 1 - (1 - y) / B) _ y :=
    (((hasDerivAt_id' _).const_sub 1).div_const B).const_sub 1
  rw [hder1.deriv, hder2.deriv]
  field_simp

end OpenBakerMapInverseContractionAnd
